import Mathlib

/-!
# Drain current of a fully depleted silicon-on-insulator transistor with series resistance

An n-channel fully depleted silicon-on-insulator transistor is in strong inversion along its whole channel, with drift transport in a sheet at the front surface. The series resistance is divided equally between source and drain. vd is the drain voltage between the external terminals. The overdrive is v = V_g − V_T − n·vd/2, with front-gate voltage V_g, threshold V_T at fixed back-gate voltage, and n = 1 + C_b/C_ox. C_ox is the front-oxide capacitance per area, and C_b that of film and buried oxide in series. The mobility is μ₀/(1 + t0·v), uniform along the channel, and b = μ₀·C_ox·W/L for channel width W and length L. The total series resistance is r for the drain current cur, and r + lm/v for the drain current curl, where r and lm are constants.
-/

open Real

namespace DrainCurrentOfAFullyDepleted

/-- The closed-form current cur satisfies the channel equation in which the voltage drop cur·r across a constant series resistance is subtracted from the drain voltage. -/
theorem current_solves_channel_equation_with_constant_resistance (v vd b t0 r cur : ℝ) (hv : 0 < v) (hvd : 0 < vd) (hb : 0 < b) (ht0 : 0 < t0)
    (hr : 0 < r) (ecur : cur = b * v * vd / (1 + (t0 + b * r) * v)) :
    cur = b * v * (vd - cur * r) / (1 + t0 * v) := by
  subst ecur
  field_simp
  ring

/-- The closed-form current curl satisfies the channel equation when the series resistance is r + lm/v, with a part inversely proportional to the overdrive. -/
theorem current_solves_channel_equation_with_gate_dependent_resistance (v vd b t0 r lm curl : ℝ) (hv : 0 < v) (hvd : 0 < vd) (hb : 0 < b) (ht0 : 0 < t0)
    (hr : 0 < r) (hlm : 0 < lm) (ecurl : curl = b * v * vd / (1 + b * lm + (t0 + b * r) * v)) :
    curl = b * v * (vd - curl * (r + lm / v)) / (1 + t0 * v) := by
  subst ecurl
  field_simp
  ring

end DrainCurrentOfAFullyDepleted
